import Mathlib

/-!
# Hidden clean conditions and a PVD chamber's via-open risk ratio

Wafers from a suspect PVD chamber show rr times the via-open risk of other chambers' wafers. The unrecorded preceding clean is assumed to be the only confounder. The strength a is the largest ratio of a clean's share among suspect-chamber wafers to its share among the others; b is the largest risk ratio between two cleans within either chamber group. For one chamber group's risks per clean, k is the highest divided by the lowest, and x is the risk, rescaled to [0,1], averaged over the suspect chamber's mix of cleans. B = ab/(a+b−1) bounds the factor by which the clean inflates the risk ratio. The fraction fs of wafers goes to the suspect chamber. Their mean risks if processed there and elsewhere are n1 and d1, respectively; n0 and d0 are the same two risks for the remaining wafers.
-/

open Real

namespace HiddenCleanConditionsAndAPvd

/-- The inflation bound B = ab/(a+b−1) differs from 1 by (a−1)(b−1)/(a+b−1). -/
theorem inflation_bound_sub_one_factors (a b : ℝ) (ha : 0 < a) (hb : 0 < b) (hne : a + b - 1 ≠ 0) :
    a * b / (a + b - 1) - 1 = (a - 1) * (b - 1) / (a + b - 1) := by
  field_simp
  ring

/-- The intermediate bound (1+(k−1)x)/(1+(k−1)x/a) has derivative (k−1)(1−1/a)/(1+(k−1)x/a)² with respect to the mean rescaled risk x. -/
theorem deriv_inflation_bound_wrt_mean_scaled_risk (a k x : ℝ) (ha : 0 < a) (hk : 0 < k) (hx : 0 < x) (hne : 1 + (k - 1) * x / a ≠ 0)
    (hne1 : (1 + (k - 1) * x / a) ^ 2 ≠ 0) :
    deriv (fun x ↦ (1 + (k - 1) * x) / (1 + (k - 1) * x / a)) x = (k - 1) * (1 - 1 / a) / (1 + (k - 1) * x / a) ^ 2 := by
  have hder : HasDerivAt (fun x ↦ (1 + (k - 1) * x) / (1 + (k - 1) * x / a)) _ x :=
    (((hasDerivAt_id' _).const_mul (k - 1)).const_add 1).fun_div ((((hasDerivAt_id' _).const_mul (k - 1)).div_const a).const_add 1) hne
  rw [hder.deriv]
  ring

/-- The bound ak/(a+k−1) has derivative a(a−1)/(a+k−1)² with respect to k, the ratio of the highest to the lowest risk among the cleans. -/
theorem deriv_inflation_bound_wrt_risk_spread (a k : ℝ) (ha : 0 < a) (hk : 0 < k) (hne : a + k - 1 ≠ 0) (hne1 : (a + k - 1) ^ 2 ≠ 0) :
    deriv (fun k ↦ a * k / (a + k - 1)) k = a * (a - 1) / (a + k - 1) ^ 2 := by
  have hder : HasDerivAt (fun k ↦ a * k / (a + k - 1)) _ k :=
    ((hasDerivAt_id' _).const_mul a).fun_div (((hasDerivAt_id' _).const_add a).sub_const 1) hne
  rw [hder.deriv]
  ring

/-- The causal risk ratio for all wafers is a weighted sum of the causal ratios n1/d1 for the suspect chamber's wafers and n0/d0 for the rest. The weights are the two groups' shares of fs·d1 + (1−fs)·d0, the mean risk if all wafers went to the other chambers. -/
theorem population_risk_ratio_eq_weighted_group_ratios (fs n1 n0 d1 d0 : ℝ) (hfs : 0 < fs) (hn1 : 0 < n1) (hn0 : 0 < n0) (hd1 : 0 < d1)
    (hd0 : 0 < d0) (hne : fs * d1 + (1 - fs) * d0 ≠ 0) :
    (fs * n1 + (1 - fs) * n0) / (fs * d1 + (1 - fs) * d0) = fs * d1 / (fs * d1 + (1 - fs) * d0) * n1 / d1 + (1 - fs) * d0 / (fs * d1 + (1 - fs) * d0) * n0 / d0 := by
  field_simp

/-- The expression ab − rr(a+b−1), which compares the two strengths with the observed risk ratio rr, equals (a−rr)(b−rr) − rr(rr−1). -/
theorem explain_away_margin_in_product_form (a b rr : ℝ) (ha : 0 < a) (hb : 0 < b) (hrr : 0 < rr) :
    a * b - rr * (a + b - 1) = (a - rr) * (b - rr) - rr * (rr - 1) := by
  ring

end HiddenCleanConditionsAndAPvd
